import Mathlib

/-!
# A particle under a constant force: trajectories, action differences and moments

A nonrelativistic electron of mass ms moves on a line under a constant force f, with potential V(x) = −f·x. Its Wigner function is carried along classical trajectories from position and momentum (x0, p0) to (x, p) in time t. The classical action from x′ to x is taken as S(x, x′) = ms·(x − x′)²/(2t) + f·t·(x + x′)/2 − f²·t³/(24·ms); a and b are two starting positions. In the density matrix, x and y are the midpoint and separation of its two position arguments, and xs and ys are their initial counterparts. The packet's initial position standard deviation is sg, its constant momentum standard deviation is sp, and its initial position–momentum covariance is Cv. At time t its position variance is vx and its covariance is Ct; their evolution formulas are premises. lam is the coefficient of a term lam·x³ added to the potential.
-/

open Real

namespace AParticleUnderAConstantForce

/-- The constant-force trajectory starting with momentum p0 = p − f·t at position x0 = x − p·t/ms + f·t²/(2·ms) reaches position x at time t. -/
theorem backtraced_start_reaches_final_position (x p f t ms p0 x0 : ℝ) (ht : 0 < t) (hms : 0 < ms) (ep0 : p0 = p - f * t)
    (ex0 : x0 = x - p * t / ms + f * t ^ 2 / (2 * ms)) :
    x0 + p0 * t / ms + f * t ^ 2 / (2 * ms) = x := by
  subst ex0 ep0
  ring

/-- For classical paths from a and from b to the same end point x, the difference S(x, a) − S(x, b) equals (a − b) times −ms·x/t + ms·(a + b)/(2t) + f·t/2. -/
theorem action_difference_for_common_endpoint (x a b f t ms : ℝ) (ht : 0 < t) (hms : 0 < ms) :
    ms * (x - a) ^ 2 / (2 * t) + f * t * (x + a) / 2 - f ^ 2 * t ^ 3 / (24 * ms) - (ms * (x - b) ^ 2 / (2 * t) + f * t * (x + b) / 2 - f ^ 2 * t ^ 3 / (24 * ms)) = (a - b) * ((-ms) * x / t + ms * (a + b) / (2 * t) + f * t / 2) := by
  ring

/-- The action from xs + ys/2 to x + y/2 minus the action from xs − ys/2 to x − y/2 equals ms·(x − xs)·(y − ys)/t + f·t·(y + ys)/2. This is linear in the separations y and ys and has no term in f². -/
theorem action_difference_linear_in_separations (x y xs ys f t ms : ℝ) (ht : 0 < t) (hms : 0 < ms) :
    ms * (x + y / 2 - (xs + ys / 2)) ^ 2 / (2 * t) + f * t * (x + y / 2 + (xs + ys / 2)) / 2 - f ^ 2 * t ^ 3 / (24 * ms) - (ms * (x - y / 2 - (xs - ys / 2)) ^ 2 / (2 * t) + f * t * (x - y / 2 + (xs - ys / 2)) / 2 - f ^ 2 * t ^ 3 / (24 * ms)) = ms * (x - xs) * (y - ys) / t + f * t * (y + ys) / 2 := by
  ring

/-- On the constant-force trajectory ending at (x, p), the time-averaged momentum ms·(x − x0)/t minus half the impulse f·t equals the initial momentum p0 = p − f·t. -/
theorem initial_momentum_eq_average_momentum_sub_half_impulse (x p f t ms p0 x0 : ℝ) (ht : 0 < t) (hms : 0 < ms) (ep0 : p0 = p - f * t)
    (ex0 : x0 = x - p * t / ms + f * t ^ 2 / (2 * ms)) :
    ms * (x - x0) / t - f * t / 2 = p0 := by
  subst ex0 ep0
  field_simp
  ring

/-- If the position variance evolves as vx = sg² + 2·Cv·t/ms + sp²·t²/ms² and the covariance as Ct = Cv + sp²·t/ms, then the determinant vx·sp² − Ct² equals its initial value sg²·sp² − Cv². -/
theorem covariance_determinant_conserved (Cv t ms sg sp Ct vx : ℝ) (ht : 0 < t) (hms : 0 < ms) (hsg : 0 < sg) (hsp : 0 < sp)
    (eCt : Ct = Cv + sp ^ 2 * t / ms)
    (evx : vx = sg ^ 2 + 2 * Cv * t / ms + sp ^ 2 * t ^ 2 / ms ^ 2) :
    vx * sp ^ 2 - Ct ^ 2 = sg ^ 2 * sp ^ 2 - Cv ^ 2 := by
  subst evx eCt
  ring

/-- The cubic potential term lam·x³, taken at x + y/2 minus its value at x − y/2, gives 3·lam·x²·y + lam·y³/4. -/
theorem cubic_potential_difference (x y lam : ℝ) (hlam : 0 < lam) :
    lam * ((x + y / 2) ^ 3 - (x - y / 2) ^ 3) = 3 * lam * x ^ 2 * y + lam * y ^ 3 / 4 := by
  ring

end AParticleUnderAConstantForce
